import Mathlib

/-!
# Minimum thickness of a ferroelectric ScAlN film in series with an AlN interlayer

A ferroelectric ScAlN film and a linear dielectric AlN interlayer lie between short-circuited ideal electrodes of equal work function, without free charge in the layers. The film's uniform switchable polarisation P has Landau energy density −(a/2)P² + (b/4)P⁴, with a, b > 0. Its field is E = −aP + bP³ and its displacement D = eb·E + P. Here eb is the film's background permittivity, epi the interlayer's permittivity (both absolute), and t the interlayer thickness.

The following expressions are taken as given. The polar film's full small-signal permittivity is εF = eb + 1/(2a). For 1/a > eb, a uniform polar state requires a film thicker than d_min = t(1/a − eb)/epi. Wrongly writing D = εF·E + P counts the polar response twice and gives d_wrong = t(1/a − εF)/epi.
-/

open Real

namespace MinimumThicknessOfAFerroelectricScaln

/-- At P = 0, the film's small-signal permittivity, written as (dD/dP)/(dE/dP), equals eb − 1/a. -/
theorem small_signal_permittivity_of_unpolarised_film (a b eb : ℝ) (ha : 0 < a) (hb : 0 < b) (heb : 0 < eb)
    (hne : deriv (fun P ↦ (-a) * P + b * P ^ 3) 0 ≠ 0) :
    deriv (fun P ↦ eb * ((-a) * P + b * P ^ 3) + P) 0 / deriv (fun P ↦ (-a) * P + b * P ^ 3) 0 = eb - 1 / a := by
  have hder1 : HasDerivAt (fun P ↦ eb * ((-a) * P + b * P ^ 3) + P) _ 0 :=
    ((((hasDerivAt_id' _).const_mul (-a)).fun_add (((hasDerivAt_id' _).fun_pow 3).const_mul b)).const_mul eb).fun_add (hasDerivAt_id' _)
  have hder2 : HasDerivAt (fun P ↦ (-a) * P + b * P ^ 3) _ 0 :=
    ((hasDerivAt_id' _).const_mul (-a)).fun_add (((hasDerivAt_id' _).fun_pow 3).const_mul b)
  rw [hder1.deriv, hder2.deriv]
  grind

/-- With εF = eb + 1/(2a), the combination 2εF − 3eb equals 1/a − eb, the factor that multiplies t/epi in d_min. -/
theorem threshold_factor_in_terms_of_full_permittivity (a eb : ℝ) (ha : 0 < a) (heb : 0 < eb) :
    2 * (eb + 1 / (2 * a)) - 3 * eb = 1 / a - eb := by
  ring

/-- The difference d_min − d_wrong equals t/(2a·epi). -/
theorem correct_minus_wrong_minimum_thickness (a eb epi t : ℝ) (ha : 0 < a) (heb : 0 < eb) (hepi : 0 < epi) (ht : 0 < t) :
    t * (1 / a - eb) / epi - t * (1 / a - eb - 1 / (2 * a)) / epi = t / (2 * a * epi) := by
  ring

/-- For 1/a ≠ eb, the quotient (1/a − εF)/(1/a − eb), which is d_wrong/d_min with the common factor t/epi cancelled, equals 1/2 − eb/(2(1/a − eb)). -/
theorem ratio_of_wrong_to_correct_minimum_thickness (a eb : ℝ) (ha : 0 < a) (heb : 0 < eb) (hne : 1 / a - eb ≠ 0)
    (hne1 : 2 * (1 / a - eb) ≠ 0) :
    (1 / a - eb - 1 / (2 * a)) / (1 / a - eb) = 1 / 2 - eb / (2 * (1 / a - eb)) := by
  grind

end MinimumThicknessOfAFerroelectricScaln
